import Mathlib

/-!
# D-optimal and G-optimal plans for an etch-rate model with noise that grows with power

A plasma etch rate is modelled as linear in power x₁, pressure x₂ and gas flow x₃, each coded from −1 to 1. The errors are uncorrelated, with variance proportional to exp(g·x₁), and the fit is by weighted least squares. The number g, taken positive and small, sets how fast the noise grows with power.

The prediction variance is scaled: it is multiplied by the number of runs and divided by the error variance at x₁ = 0. Its largest value on the cube is 4·exp(g) for the D-optimal plan, which maximises the determinant of the information matrix, and 4·cosh(g) for the G-optimal plan, which makes this largest value as small as possible. The proof that no plan goes below 4·cosh(g) uses the quadratic q(x₁) = 3 + x₁² + 4·x₁·tanh(g).
-/

open Real

namespace DOptimalAndGOptimalPlans

/-- At the high-power setting x₁ = 1, the quadratic q(x₁) equals 4·exp(g·x₁)/cosh(g). -/
theorem quadratic_at_high_power (g : ℝ) :
    4 + 4 * tanh g = 4 * exp g / cosh g := by
  simp only [Real.sinh_eq, Real.cosh_eq, Real.tanh_eq_sinh_div_cosh]
  field_simp
  ring

/-- At the low-power setting x₁ = −1, the quadratic q(x₁) equals 4·exp(g·x₁)/cosh(g). -/
theorem quadratic_at_low_power (g : ℝ) :
    4 - 4 * tanh g = 4 * exp (-g) / cosh g := by
  simp only [Real.sinh_eq, Real.cosh_eq, Real.tanh_eq_sinh_div_cosh]
  field_simp
  ring

/-- The ratio of the D-optimal plan's largest prediction variance, 4·exp(g), to that of the G-optimal plan, 4·cosh(g), is 1 + tanh(g). -/
theorem worst_variance_ratio_d_optimal_to_g_optimal (g : ℝ) :
    exp g / cosh g = 1 + tanh g := by
  simp only [Real.sinh_eq, Real.cosh_eq, Real.tanh_eq_sinh_div_cosh]
  field_simp
  ring

end DOptimalAndGOptimalPlans
